import Mathlib

/-!
# Constant-resistance T-coil with series resistance in the pad load

A T-coil has two lossless half-windings (each of inductance Ls, mutual inductance Ms, coupling coefficient ks) bridged by a capacitance Bs. Its centre tap is loaded by capacitance Cs in series with resistance rs. Rs is the source, termination and reference resistance. The design values of Ls, ks and Bs are given through zs, the damping at rs = 0. For a general coil, Lg, Mg, Bg replace Ls, Ms, Bs, with Mg/Lg = kg/(1 + kg).

The Laplace variable s is taken real and positive. Further, es = 2rs/Rs, w0s = 4zs/(Rs·Cs) is the resonant angular frequency, and jx = (s/w0s + w0s/s)/(2zs), real here. Ze and Zo are the even- and odd-mode impedances, and Zbare is the input impedance without the coil. Gfull is the input reflection coefficient and Gone its first-order form in es. The expressions for these five quantities are premises.
-/

open Real

namespace ConstantResistanceTCoilWithSeries

/-- The mean of the even- and odd-mode reflection coefficients equals (Ze·Zo − Rs²)/((Ze + Rs)(Zo + Rs)), provided the denominators are nonzero. -/
theorem mean_of_modal_reflections (s Rs Cs rs Lg kg Bg Mg Ze Zo : ℝ) (hs : 0 < s) (hRs : 0 < Rs) (hCs : 0 < Cs)
    (hrs : 0 < rs) (hLg : 0 < Lg) (hkg : 0 < kg) (hBg : 0 < Bg) (hne : Ze + Rs ≠ 0)
    (hne1 : (Ze + Rs) * (Zo + Rs) ≠ 0) (eMg : Mg = Lg * kg / (1 + kg))
    (eZe : Ze = s * (Lg - Mg) + 2 / (s * Cs) + 2 * rs)
    (eZo : Zo = 1 / (1 / (s * (Lg + Mg)) + 2 * s * Bg)) :
    ((Ze - Rs) / (Ze + Rs) + (Zo - Rs) / (Zo + Rs)) / 2 = (Ze * Zo - Rs ^ 2) / ((Ze + Rs) * (Zo + Rs)) := by
  subst eZo eZe eMg
  grind

/-- With the design values, the sum of the self and mutual inductances is Ls + Ms = Rs²·Cs/2 for every zs > 0. -/
theorem design_inductance_sum (Rs Cs zs Ls ks Ms : ℝ) (hRs : 0 < Rs) (hCs : 0 < Cs) (hzs : 0 < zs)
    (eLs : Ls = Cs * Rs ^ 2 / 4 * (1 + 1 / (4 * zs ^ 2)))
    (eks : ks = (4 * zs ^ 2 - 1) / (4 * zs ^ 2 + 1)) (eMs : Ms = ks * Ls) :
    Ls + Ms = Rs ^ 2 * Cs / 2 := by
  subst eMs eks eLs
  field_simp
  ring

/-- With the design values, the difference of the self and mutual inductances is Ls − Ms = 2Rs²·Bs for every zs > 0. -/
theorem design_inductance_difference (Rs Cs zs Bs Ls ks Ms : ℝ) (hRs : 0 < Rs) (hCs : 0 < Cs) (hzs : 0 < zs)
    (eBs : Bs = Cs / (16 * zs ^ 2)) (eLs : Ls = Cs * Rs ^ 2 / 4 * (1 + 1 / (4 * zs ^ 2)))
    (eks : ks = (4 * zs ^ 2 - 1) / (4 * zs ^ 2 + 1)) (eMs : Ms = ks * Ls) :
    Ls - Ms = 2 * Rs ^ 2 * Bs := by
  subst eMs eks eLs eBs
  field_simp
  ring

/-- With the design values and series resistance rs in the load, the even-mode impedance s(Ls − Ms) + 2/(s·Cs) + 2rs equals Rs(es + jx). -/
theorem even_mode_impedance_normalized_form (s Rs Cs rs zs Ls ks Ms es w0s jx : ℝ) (hs : 0 < s) (hRs : 0 < Rs) (hCs : 0 < Cs)
    (hrs : 0 < rs) (hzs : 0 < zs) (eLs : Ls = Cs * Rs ^ 2 / 4 * (1 + 1 / (4 * zs ^ 2)))
    (eks : ks = (4 * zs ^ 2 - 1) / (4 * zs ^ 2 + 1)) (eMs : Ms = ks * Ls)
    (ees : es = 2 * rs / Rs) (ew0s : w0s = 4 * zs / (Rs * Cs))
    (ejx : jx = (s / w0s + w0s / s) / (2 * zs)) :
    s * (Ls - Ms) + 2 / (s * Cs) + 2 * rs = Rs * (es + jx) := by
  subst ejx ew0s ees eMs eks eLs
  field_simp
  ring

/-- With the design values, the odd-mode admittance 1/(s(Ls + Ms)) + 2s·Bs equals jx/Rs. -/
theorem odd_mode_admittance_normalized_form (s Rs Cs zs Bs Ls ks Ms w0s jx : ℝ) (hs : 0 < s) (hRs : 0 < Rs) (hCs : 0 < Cs)
    (hzs : 0 < zs) (hne : s * (Ls + Ms) ≠ 0) (eBs : Bs = Cs / (16 * zs ^ 2))
    (eLs : Ls = Cs * Rs ^ 2 / 4 * (1 + 1 / (4 * zs ^ 2)))
    (eks : ks = (4 * zs ^ 2 - 1) / (4 * zs ^ 2 + 1)) (eMs : Ms = ks * Ls)
    (ew0s : w0s = 4 * zs / (Rs * Cs)) (ejx : jx = (s / w0s + w0s / s) / (2 * zs)) :
    1 / (s * (Ls + Ms)) + 2 * s * Bs = jx / Rs := by
  subst ejx ew0s eMs eks eLs eBs
  field_simp
  ring

/-- The first-order reflection coefficient es/(1 + jx)² has relative error es/(1 + jx) with respect to the exact one, es/((1 + jx)(1 + es + jx)). -/
theorem relative_error_of_first_order_reflection (s Rs Cs rs zs es w0s jx Gfull Gone : ℝ) (hs : 0 < s) (hRs : 0 < Rs) (hCs : 0 < Cs)
    (hrs : 0 < rs) (hzs : 0 < zs) (ees : es = 2 * rs / Rs) (ew0s : w0s = 4 * zs / (Rs * Cs))
    (ejx : jx = (s / w0s + w0s / s) / (2 * zs))
    (eGfull : Gfull = es / ((1 + jx) * (1 + es + jx))) (eGone : Gone = es / (1 + jx) ^ 2) :
    Gone / Gfull - 1 = es / (1 + jx) := by
  subst eGone eGfull ejx ew0s ees
  field_simp
  ring

/-- Without the coil, the load rs + 1/(s·Cs) in parallel with the termination Rs has reflection coefficient −s·Rs·Cs/(2 + s·Cs(Rs + 2rs)). -/
theorem reflection_without_coil (s Rs Cs rs Zbare : ℝ) (hs : 0 < s) (hRs : 0 < Rs) (hCs : 0 < Cs) (hrs : 0 < rs)
    (eZbare : Zbare = 1 / (1 / Rs + 1 / (rs + 1 / (s * Cs)))) :
    (Zbare - Rs) / (Zbare + Rs) = (-s) * Rs * Cs / (2 + s * Cs * (Rs + 2 * rs)) := by
  subst eZbare
  field_simp
  ring

end ConstantResistanceTCoilWithSeries
